import Mathlib

/-!
# Scaled energy moments of band electrons and of a two-shell distribution

Nondegenerate electrons in an isotropic parabolic band have energy ε ≥ 0, measured from the band edge. The carrier temperature T and the kurtosis parameter b are defined by ⟨ε⟩ = (3/2)t and ⟨ε²⟩ = (15/4)t²b, where t = k_B·T. Both t and b are positive. The scaled energy is x = ε/⟨ε⟩, with moments μⱼ = ⟨xʲ⟩.

To reproduce given moments, one places weights on two shells, that is, delta functions in energy. The symbols xa and xb are the scaled energies of these shells, here taken to be positive and distinct. The shell at xa is given the weight (xb − 1)/(xb − xa), and the shell at xb the weight (1 − xa)/(xb − xa). The j-th moment of the two shells is the weighted sum of xaʲ and xbʲ.
-/

open Real

namespace ScaledEnergyMomentsOfBandElectrons

/-- The scaled second moment μ₂ = ⟨ε²⟩/⟨ε⟩² equals 5b/3, independently of the temperature. -/
theorem scaled_second_moment_eq_five_thirds_kurtosis (b t : ℝ) (hb : 0 < b) (ht : 0 < t) :
    15 / 4 * t ^ 2 * b / (3 / 2 * t) ^ 2 = 5 * b / 3 := by
  field_simp
  ring

/-- The weights of the two shells add up to 1. -/
theorem two_shell_weights_sum_to_one (xa xb : ℝ) (hxa : 0 < xa) (hxb : 0 < xb) (hne : xb - xa ≠ 0) :
    (xb - 1) / (xb - xa) + (1 - xa) / (xb - xa) = 1 := by
  field_simp
  ring

/-- The weighted mean of the scaled energies of the two shells is 1. -/
theorem two_shell_mean_eq_one (xa xb : ℝ) (hxa : 0 < xa) (hxb : 0 < xb) (hne : xb - xa ≠ 0) :
    ((xb - 1) * xa + (1 - xa) * xb) / (xb - xa) = 1 := by
  field_simp
  ring

/-- The second moment of the two shells is the sum of their scaled energies minus their product: μ₂ = xa + xb − xa·xb. -/
theorem two_shell_second_moment_eq_sum_minus_product (xa xb : ℝ) (hxa : 0 < xa) (hxb : 0 < xb) (hne : xb - xa ≠ 0) :
    ((xb - 1) * xa ^ 2 + (1 - xa) * xb ^ 2) / (xb - xa) = xa + xb - xa * xb := by
  field_simp
  ring

/-- The third moment of the two shells is μ₃ = μ₂² + xa·xb·(μ₂ − 1), where μ₂ = xa + xb − xa·xb is their second moment. -/
theorem two_shell_third_moment_from_second_moment (xa xb : ℝ) (hxa : 0 < xa) (hxb : 0 < xb) (hne : xb - xa ≠ 0) :
    ((xb - 1) * xa ^ 3 + (1 - xa) * xb ^ 3) / (xb - xa) = (xa + xb - xa * xb) ^ 2 + xa * xb * (xa + xb - xa * xb - 1) := by
  field_simp
  ring

end ScaledEnergyMomentsOfBandElectrons
